import Mathlib

/-!
# Carbon dissolution in nickel and the delay of surface poisoning

Carbon enters initially carbon-free, thick nickel at a time-independent flux Js and diffuses as a dilute solute with diffusivity Ds ∝ exp(−Es/(ks·Ts)). Here Ts is the temperature, ks Boltzmann's constant and Es the diffusion barrier. The surface, whose own carbon is neglected in the balance, is in equilibrium with the metal beneath. It is poisoned at a threshold coverage, reached when the subsurface concentration equals c_q ∝ exp(Gs/(ks·Ts)). The temperature-independent segregation free energy Gs is carbon's standard free energy on a surface site minus that on an interstitial site. The poisoning delay is proportional to Ds·c_q²/Js². If the flux is thermally activated, Js ∝ exp(−EJs/(ks·Ts)), with activation energy EJs.

In a film of thickness Ls on a carbon-tight barrier, the concentration at depth zs and time ts is a polynomial part plus a decaying cosine series.
-/

open Real

namespace CarbonDissolutionInNickelAndThe

/-- At fixed flux, the temperature-dependent factor of the poisoning delay, exp(−Es/(ks·Ts))·exp(Gs/(ks·Ts))², has the logarithmic slope (Es − 2·Gs)/(ks·Ts) with respect to ln Ts. -/
theorem delay_log_slope_at_fixed_flux (Ts Es ks Gs : ℝ) (hTs : 0 < Ts) (hEs : 0 < Es) (hks : 0 < ks) :
    Ts * deriv (fun Ts ↦ log (exp ((-Es) / (ks * Ts)) * (exp (Gs / (ks * Ts))) ^ 2)) Ts = (Es - 2 * Gs) / (ks * Ts) := by
  have hder : HasDerivAt (fun Ts ↦ log (exp ((-Es) / (ks * Ts)) * (exp (Gs / (ks * Ts))) ^ 2)) _ Ts :=
    (((hasDerivAt_const _ (-Es)).fun_div ((hasDerivAt_id' _).const_mul ks) (by positivity)).exp.fun_mul (((hasDerivAt_const _ Gs).fun_div ((hasDerivAt_id' _).const_mul ks) (by positivity)).exp.fun_pow 2)).log (by positivity)
  rw [hder.deriv]
  field_simp
  ring

/-- With a flux proportional to exp(−EJs/(ks·Ts)), the temperature-dependent factor of the poisoning delay has the logarithmic slope (Es − 2·Gs − 2·EJs)/(ks·Ts) with respect to ln Ts. -/
theorem delay_log_slope_with_activated_flux (Ts Es EJs ks Gs : ℝ) (hTs : 0 < Ts) (hEs : 0 < Es) (hEJs : 0 < EJs) (hks : 0 < ks) :
    Ts * deriv (fun Ts ↦ log (exp ((-Es) / (ks * Ts)) * (exp (Gs / (ks * Ts))) ^ 2 / (exp ((-EJs) / (ks * Ts))) ^ 2)) Ts = (Es - 2 * Gs - 2 * EJs) / (ks * Ts) := by
  have hder : HasDerivAt (fun Ts ↦ log (exp ((-Es) / (ks * Ts)) * (exp (Gs / (ks * Ts))) ^ 2 / (exp ((-EJs) / (ks * Ts))) ^ 2)) _ Ts :=
    ((((hasDerivAt_const _ (-Es)).fun_div ((hasDerivAt_id' _).const_mul ks) (by positivity)).exp.fun_mul (((hasDerivAt_const _ Gs).fun_div ((hasDerivAt_id' _).const_mul ks) (by positivity)).exp.fun_pow 2)).fun_div (((hasDerivAt_const _ (-EJs)).fun_div ((hasDerivAt_id' _).const_mul ks) (by positivity)).exp.fun_pow 2) (by positivity)).log (by positivity)
  rw [hder.deriv]
  field_simp
  ring

/-- The polynomial part of the film's concentration profile, Js·ts/Ls + (Js·Ls/Ds)·((1 − zs/Ls)²/2 − 1/6), carries the diffusive flux Js·(1 − zs/Ls) at depth zs > 0. This flux is −Ds times the derivative of that part with respect to zs. -/
theorem film_polynomial_profile_flux_linear_in_depth (zs ts Ds Js Ls : ℝ) (hzs : 0 < zs) (hts : 0 < ts) (hDs : 0 < Ds) (hJs : 0 < Js)
    (hLs : 0 < Ls) :
    (-Ds) * deriv (fun zs ↦ Js * ts / Ls + Js * Ls / Ds * ((1 - zs / Ls) ^ 2 / 2 - 1 / 6)) zs = Js * (1 - zs / Ls) := by
  have hder : HasDerivAt (fun zs ↦ Js * ts / Ls + Js * Ls / Ds * ((1 - zs / Ls) ^ 2 / 2 - 1 / 6)) _ zs :=
    (((((((hasDerivAt_id' _).div_const Ls).const_sub 1).fun_pow 2).div_const 2).sub_const (1 / 6)).const_mul (Js * Ls / Ds)).const_add (Js * ts / Ls)
  rw [hder.deriv]
  grind

end CarbonDissolutionInNickelAndThe
